import Mathlib

/-!
# Apparent size of the critical nucleus in an electrochemical metallisation cell

Metal nucleates at cathodic overpotential η, with ion charge ze and thermal energy kT. With stationary cluster populations and a size-independent attachment rate, the nucleation time t is a sum over cluster sizes n of terms τ(n) ∝ exp[−(n+α)u], where u = ze|η|/kT and α is the transfer coefficient. The largest term belongs to the critical size Nc. The apparent size is Napp = −d(ln t)/du − α. Keeping τ(Nc) and its two neighbours gives the shift Napp − Nc = (r₊−r₋)/(1+r₊+r₋), taken as given here.

In the theorems, aa is α, nn is Nc, and xa is ln t₀ (assumed positive), where t₀ is the prefactor of the single-size law t = t₀ exp[−(Nc+α)u]. Further, pp is r₊ = τ(Nc+1)/τ(Nc), mm is r₋ = τ(Nc−1)/τ(Nc), and sc is a formal factor scaling both ratios.
-/

open Real

namespace ApparentSizeOfTheCriticalNucleus

/-- For the single-size law t = t₀ exp[−(Nc+α)u], minus the derivative of ln t with respect to the reduced overpotential u equals Nc + α. -/
theorem single_size_neg_log_time_slope_eq_critical_size_add_alpha (u xa aa nn : ℝ) (hu : 0 < u) (hxa : 0 < xa) (haa : 0 < aa) (hnn : 0 < nn) :
    -deriv (fun u ↦ log (exp (xa - (nn + aa) * u))) u = nn + aa := by
  have hder : HasDerivAt (fun u ↦ log (exp (xa - (nn + aa) * u))) _ u :=
    (((hasDerivAt_id' _).const_mul (nn + aa)).const_sub xa).exp.log (by positivity)
  rw [hder.deriv]
  field_simp

/-- With both neighbour ratios scaled by a common factor, the derivative of the shift (r₊−r₋)/(1+r₊+r₋) with respect to that factor at zero is r₊ − r₋. This is the shift in apparent size to first order in the ratios. -/
theorem first_order_size_shift_eq_ratio_difference (pp mm : ℝ) (hpp : 0 < pp) (hmm : 0 < mm) (hne : 1 + 0 * pp + 0 * mm ≠ 0) :
    deriv (fun sc ↦ (sc * pp - sc * mm) / (1 + sc * pp + sc * mm)) 0 = pp - mm := by
  have hder : HasDerivAt (fun sc ↦ (sc * pp - sc * mm) / (1 + sc * pp + sc * mm)) _ 0 :=
    (((hasDerivAt_id' _).mul_const pp).fun_sub ((hasDerivAt_id' _).mul_const mm)).fun_div ((((hasDerivAt_id' _).mul_const pp).const_add 1).fun_add ((hasDerivAt_id' _).mul_const mm)) (by positivity)
  rw [hder.deriv]
  ring

/-- For positive neighbour ratios, half an atom minus the two-neighbour shift in apparent size equals (1 − r₊ + 3r₋)/[2(1 + r₊ + r₋)]. -/
theorem half_minus_size_shift_eq_quotient (pp mm : ℝ) (hpp : 0 < pp) (hmm : 0 < mm) :
    1 / 2 - (pp - mm) / (1 + pp + mm) = (1 - pp + 3 * mm) / (2 * (1 + pp + mm)) := by
  field_simp
  ring

/-- For positive neighbour ratios, half an atom plus the two-neighbour shift in apparent size equals (1 − r₋ + 3r₊)/[2(1 + r₊ + r₋)]. -/
theorem half_plus_size_shift_eq_quotient (pp mm : ℝ) (hpp : 0 < pp) (hmm : 0 < mm) :
    1 / 2 + (pp - mm) / (1 + pp + mm) = (1 - mm + 3 * pp) / (2 * (1 + pp + mm)) := by
  field_simp
  ring

end ApparentSizeOfTheCriticalNucleus
